import Mathlib

/-!
# Slow–fast ambiguity in the sequence A → B → C

A turns into B with rate constant k1, and B turns into C with rate constant k2. Both steps are first order and irreversible. Unless stated otherwise, everything is A at time t = 0. At and Bt are the fractions of the starting amount present as A and B at time t. The signal is eA times the fraction of A plus eB times the fraction of B, with constant response factors eA and eB; C is dark. Exchanging the values of k1 and k2 leaves this signal unchanged if eB is replaced by eBt = eA + (k1/k2)·(eB − eA). For nearly equal rate constants, k is their mean, d is half the difference between the first and the second, and q is the slope of the signal at t = 0. The variable of the Laplace transform is s.
-/

open Real

namespace SlowFastAmbiguityInTheSequence

/-- For unequal rate constants, the time derivative of the explicit formula for the fraction of B is k1·At − k2·Bt. -/
theorem intermediate_satisfies_rate_equation (t k1 k2 At Bt : ℝ) (ht : 0 < t) (hk1 : 0 < k1) (hk2 : 0 < k2) (hne : k2 - k1 ≠ 0)
    (eAt : At = exp ((-k1) * t))
    (eBt : Bt = k1 / (k2 - k1) * (exp ((-k1) * t) - exp ((-k2) * t))) :
    deriv (fun t ↦ k1 / (k2 - k1) * (exp ((-k1) * t) - exp ((-k2) * t))) t = k1 * At - k2 * Bt := by
  subst eBt eAt
  have hder : HasDerivAt (fun t ↦ k1 / (k2 - k1) * (exp ((-k1) * t) - exp ((-k2) * t))) _ t :=
    (((hasDerivAt_id' _).const_mul (-k1)).exp.fun_sub ((hasDerivAt_id' _).const_mul (-k2)).exp).const_mul (k1 / (k2 - k1))
  rw [hder.deriv]
  field_simp
  ring

/-- Let the rate constants be k + d and k − d, with eA and the initial slope q held fixed. The derivative of the signal's Laplace transform with respect to d is then zero at d = 0. -/
theorem signal_transform_stationary_at_equal_rate_constants (s eA k q : ℝ) (hs : 0 < s) (heA : 0 < eA) (hk : 0 < k) (hq : 0 < q)
    (hne : (s + k + 0) * (s + k - 0) ≠ 0) (hne1 : k + 0 ≠ 0) :
    deriv (fun d ↦ (eA * (s + k - d) + (eA + q / (k + d)) * (k + d)) / ((s + k + d) * (s + k - d))) 0 = 0 := by
  have hder : HasDerivAt (fun d ↦ (eA * (s + k - d) + (eA + q / (k + d)) * (k + d)) / ((s + k + d) * (s + k - d))) _ 0 :=
    ((((hasDerivAt_id' _).const_sub (s + k)).const_mul eA).fun_add ((((hasDerivAt_const _ q).fun_div ((hasDerivAt_id' _).const_add k) (by positivity)).const_add eA).fun_mul ((hasDerivAt_id' _).const_add k))).fun_div (((hasDerivAt_id' _).const_add (s + k)).fun_mul ((hasDerivAt_id' _).const_sub (s + k))) (by positivity)
  rw [hder.deriv]
  field_simp
  ring

/-- The response factor eBt that B has after the exchange, multiplied by k2, equals k1·eB − (k1 − k2)·eA. -/
theorem exchanged_response_factor_times_k2 (k1 k2 eA eB eBt : ℝ) (hk1 : 0 < k1) (hk2 : 0 < k2) (heA : 0 < eA) (heB : 0 < eB)
    (eeBt : eBt = eA + k1 / k2 * (eB - eA)) :
    k2 * eBt = k1 * eB - (k1 - k2) * eA := by
  subst eeBt
  field_simp
  ring

/-- If the rate constants are unequal and the response factor of B is eA·(1 − k2/k1), the signal at time t is the single exponential eA·exp(−k2·t). -/
theorem signal_reduces_to_single_exponential (t k1 k2 eA : ℝ) (ht : 0 < t) (hk1 : 0 < k1) (hk2 : 0 < k2) (heA : 0 < eA)
    (hne : k2 - k1 ≠ 0) :
    eA * exp ((-k1) * t) + eA * (1 - k2 / k1) * (k1 / (k2 - k1) * (exp ((-k1) * t) - exp ((-k2) * t))) = eA * exp ((-k2) * t) := by
  field_simp
  ring

/-- For a run that starts with everything as B, the area under the signal is eB/k2 before the exchange and eBt/k1 after it. The second area equals the first plus eA·(1/k1 − 1/k2). -/
theorem area_for_pure_b_start_after_exchange (k1 k2 eA eB eBt : ℝ) (hk1 : 0 < k1) (hk2 : 0 < k2) (heA : 0 < eA) (heB : 0 < eB)
    (eeBt : eBt = eA + k1 / k2 * (eB - eA)) :
    eBt / k1 = eB / k2 + eA * (1 / k1 - 1 / k2) := by
  subst eeBt
  field_simp
  ring

end SlowFastAmbiguityInTheSequence
